import Mathlib

/-!
# Critical misfit strain between tetragonal and polar orthorhombic ZrO₂ films

A uniformly strained ZrO₂ film, tetragonal (phase 1) or polar orthorhombic (phase 2), is clamped in plane to a rigid substrate, with a traction-free top surface. Strains are small, and both phases are elastically isotropic with the same Lamé constants lam and mu, Young's modulus Ys and Poisson's ratio nus.

For one phase, s is the mean in-plane elastic strain, d half the difference between its two stress-free in-plane strains, and z0 the normal elastic strain at zero normal stress. M0 and M both denote the biaxial modulus.

The imposed in-plane strain is e; e1 and e2 are the phases' mean stress-free in-plane strains. G1 and G2 are their stress-free free energies per common reference volume, each plus 2·mu·d² for that phase. The critical misfit strain es is the e at which the clamped phases have equal energy.
-/

open Real

namespace CriticalMisfitStrainBetweenTetragonalAnd

/-- With the normal strain at z0, the elastic energy density for in-plane strains s − d and s + d equals M0·s² + 2·mu·d². -/
theorem relaxed_elastic_energy_density (lam mu s d M0 z0 : ℝ) (hlam : 0 < lam) (hmu : 0 < mu) (hs : 0 < s) (hd : 0 < d)
    (eM0 : M0 = 2 * mu * (3 * lam + 2 * mu) / (lam + 2 * mu))
    (ez0 : z0 = (-2) * lam * s / (lam + 2 * mu)) :
    lam / 2 * (2 * s + z0) ^ 2 + mu * ((s - d) ^ 2 + (s + d) ^ 2 + z0 ^ 2) = M0 * s ^ 2 + 2 * mu * d ^ 2 := by
  subst ez0 eM0
  field_simp
  ring

/-- For equal in-plane elastic strains s and normal strain z0, the in-plane stress is M0·s. -/
theorem in_plane_stress_eq_biaxial_modulus_mul_strain (lam mu s M0 z0 : ℝ) (hlam : 0 < lam) (hmu : 0 < mu) (hs : 0 < s)
    (eM0 : M0 = 2 * mu * (3 * lam + 2 * mu) / (lam + 2 * mu))
    (ez0 : z0 = (-2) * lam * s / (lam + 2 * mu)) :
    lam * (2 * s + z0) + 2 * mu * s = M0 * s := by
  subst ez0 eM0
  field_simp
  ring

/-- Young's modulus divided by twice the sum of one and Poisson's ratio equals the Lamé constant mu, the shear modulus. -/
theorem shear_modulus_from_young_and_poisson (lam mu Ys nus : ℝ) (hlam : 0 < lam) (hmu : 0 < mu)
    (eYs : Ys = mu * (3 * lam + 2 * mu) / (lam + mu)) (enus : nus = lam / (2 * (lam + mu))) :
    Ys / (2 * (1 + nus)) = mu := by
  subst enus eYs
  field_simp
  ring

/-- The energy of clamped phase 2 minus that of clamped phase 1 equals −2·M·(e2 − e1)·(e − es). -/
theorem clamped_energy_difference_linear_in_misfit (e e1 e2 G1 G2 M es : ℝ) (he : 0 < e) (he1 : 0 < e1) (he2 : 0 < e2) (hG1 : 0 < G1)
    (hG2 : 0 < G2) (hM : 0 < M) (hne : 2 * M * (e2 - e1) ≠ 0)
    (ees : es = (e1 + e2) / 2 + (G2 - G1) / (2 * M * (e2 - e1))) :
    G2 + M * (e - e2) ^ 2 - (G1 + M * (e - e1) ^ 2) = (-2) * M * (e2 - e1) * (e - es) := by
  subst ees
  grind

/-- At the imposed strain e1, the linear expression for the energy of phase 2 minus that of phase 1 takes the value G2 − G1 + M·(e2 − e1)². -/
theorem energy_difference_at_phase_one_stress_free_strain (e1 e2 G1 G2 M es : ℝ) (he1 : 0 < e1) (he2 : 0 < e2) (hG1 : 0 < G1) (hG2 : 0 < G2)
    (hM : 0 < M) (hne : 2 * M * (e2 - e1) ≠ 0)
    (ees : es = (e1 + e2) / 2 + (G2 - G1) / (2 * M * (e2 - e1))) :
    (-2) * M * (e2 - e1) * (e1 - es) = G2 - G1 + M * (e2 - e1) ^ 2 := by
  subst ees
  grind

/-- At the imposed strain e2, the linear expression for the energy of phase 2 minus that of phase 1 takes the value G2 − G1 − M·(e2 − e1)². -/
theorem energy_difference_at_phase_two_stress_free_strain (e1 e2 G1 G2 M es : ℝ) (he1 : 0 < e1) (he2 : 0 < e2) (hG1 : 0 < G1) (hG2 : 0 < G2)
    (hM : 0 < M) (hne : 2 * M * (e2 - e1) ≠ 0)
    (ees : es = (e1 + e2) / 2 + (G2 - G1) / (2 * M * (e2 - e1))) :
    (-2) * M * (e2 - e1) * (e2 - es) = G2 - G1 - M * (e2 - e1) ^ 2 := by
  subst ees
  grind

end CriticalMisfitStrainBetweenTetragonalAnd
